import Mathlib

/-!
# Adsorbate loss in time stepping of a shrinking circular front

A circular deposition front in a via moves inward at constant speed Vs from initial radius Rs, so its radius at time ts is Rs − Vs·ts. It carries an adsorbate of uniform coverage, initially ths. Site density is constant and no adsorbate enters or leaves the front, so radius times coverage, proportional to the adsorbate amount, is conserved.

A numerical scheme reduces the radius by hs (speed times time step) per step, down to the final radius rs. The total distance travelled is ws, so the initial radius is rs + ws. Updating the coverage by explicit Euler steps, with the curvature (1/radius) at each step's start, retains the fraction rs(rs + ws + hs)/((rs + ws)(rs + hs)) of the adsorbate; this expression is taken as given. For a single step, xs is hs divided by the radius at the start of that step.
-/

open Real

namespace AdsorbateLossInTimeSteppingOf

/-- Where the radius Rs − Vs·ts is nonzero, the time derivative of the conserving coverage ths·Rs/(Rs − Vs·ts) equals the front speed divided by the radius, times that coverage. -/
theorem coverage_relative_rate_eq_speed_times_curvature (Vs ts Rs ths : ℝ) (hVs : 0 < Vs) (hts : 0 < ts) (hRs : 0 < Rs) (hths : 0 < ths)
    (hne : Rs - Vs * ts ≠ 0) :
    deriv (fun ts ↦ ths * Rs / (Rs - Vs * ts)) ts = Vs / (Rs - Vs * ts) * (ths * Rs / (Rs - Vs * ts)) := by
  have hder : HasDerivAt (fun ts ↦ ths * Rs / (Rs - Vs * ts)) _ ts :=
    (hasDerivAt_const _ (ths * Rs)).fun_div (((hasDerivAt_id' _).const_mul Vs).const_sub Rs) hne
  rw [hder.deriv]
  field_simp
  ring

/-- One minus the surviving fraction of the explicit Euler scheme, that is, the lost fraction, equals hs·ws/((rs + ws)(rs + hs)). -/
theorem euler_lost_fraction_from_surviving_fraction (rs ws hs : ℝ) (hrs : 0 < rs) (hws : 0 < ws) (hhs : 0 < hs) :
    1 - rs * (rs + ws + hs) / ((rs + ws) * (rs + hs)) = hs * ws / ((rs + ws) * (rs + hs)) := by
  field_simp
  ring

/-- For a step that uses the mean of the curvatures at its start and end, the perimeter factor 1 − xs times the coverage factor 1 + (xs + xs/(1 − xs))/2 equals 1 − xs²/2, for positive xs ≠ 1. -/
theorem amount_factor_per_step_with_averaged_curvature (xs : ℝ) (hxs : 0 < xs) (hne : 1 - xs ≠ 0) :
    (1 - xs) * (1 + (xs + xs / (1 - xs)) / 2) = 1 - xs ^ 2 / 2 := by
  field_simp
  ring

end AdsorbateLossInTimeSteppingOf
